import Mathlib

/-!
# Small disturbances of the uniform field in a superlattice

Electrons drift through a superlattice of length L and permittivity ε at fixed voltage, without diffusion; the injecting contact holds the field there constant. The uniform state has electron density N0, velocity v₀ and field u, in units of the field of peak velocity. The velocity, in units of its peak, is modelled as 2u/(1 + u²). A disturbance of size eta adds eta·g1s to the density and eta·f1s to u. Position y is in units of L, time tau in units of L/v₀, and kap = −e·N0·L·v′/(ε·v₀), with e the elementary charge and v′ the derivative of velocity with respect to field. fm is the field disturbance driven by the scaled current disturbance exp((kap + s)·tau). Nonzero roots s = −(p + i·q) of exp(−s) + s − 1 = 0 give the fixed-voltage modes.
-/

open Real

namespace SmallDisturbancesOfTheUniformField

/-- For the model velocity law, the first-order change of density times velocity is the sum of a field term, N0·f1s·2(1 − u²)/(1 + u²)², and a density term, g1s·2u/(1 + u²). -/
theorem first_order_change_of_electron_flux (u f1s g1s N0 : ℝ) (hu : 0 < u) (hf1s : 0 < f1s) (hg1s : 0 < g1s) (hN0 : 0 < N0)
    (hne : 1 + (u + 0 * f1s) ^ 2 ≠ 0) :
    deriv (fun eta ↦ (N0 + eta * g1s) * 2 * (u + eta * f1s) / (1 + (u + eta * f1s) ^ 2)) 0 = N0 * f1s * 2 * (1 - u ^ 2) / (1 + u ^ 2) ^ 2 + g1s * 2 * u / (1 + u ^ 2) := by
  have hder : HasDerivAt (fun eta ↦ (N0 + eta * g1s) * 2 * (u + eta * f1s) / (1 + (u + eta * f1s) ^ 2)) _ 0 :=
    (((((hasDerivAt_id' _).mul_const g1s).const_add N0).mul_const 2).fun_mul (((hasDerivAt_id' _).mul_const f1s).const_add u)).fun_div (((((hasDerivAt_id' _).mul_const f1s).const_add u).fun_pow 2).const_add 1) (by positivity)
  rw [hder.deriv]
  field_simp
  ring

/-- For real s > 0, the field disturbance fm = (1 − exp(−s·y))/s · exp((kap + s)·tau) satisfies the linear field equation ∂f/∂tau + ∂f/∂y − kap·f = exp((kap + s)·tau). -/
theorem field_disturbance_solves_linear_equation (s y tau kap fm : ℝ) (hs : 0 < s) (hy : 0 < y) (htau : 0 < tau) (hkap : 0 < kap)
    (efm : fm = (1 - exp ((-s) * y)) / s * exp ((kap + s) * tau)) :
    deriv (fun tau ↦ (1 - exp ((-s) * y)) / s * exp ((kap + s) * tau)) tau + deriv (fun y ↦ (1 - exp ((-s) * y)) / s * exp ((kap + s) * tau)) y - kap * fm = exp ((kap + s) * tau) := by
  subst efm
  have hder1 : HasDerivAt (fun tau ↦ (1 - exp ((-s) * y)) / s * exp ((kap + s) * tau)) _ tau :=
    ((hasDerivAt_id' _).const_mul (kap + s)).exp.const_mul ((1 - exp ((-s) * y)) / s)
  have hder2 : HasDerivAt (fun y ↦ (1 - exp ((-s) * y)) / s * exp ((kap + s) * tau)) _ y :=
    ((((hasDerivAt_id' _).const_mul (-s)).exp.const_sub 1).div_const s).mul_const (exp ((kap + s) * tau))
  rw [hder1.deriv, hder2.deriv]
  field_simp
  ring

/-- The function q·cot q − 1 − ln(q/sin q), whose zeros give the values of q for the modes, has the derivative −[q² + (q·cot q − 1)²]/q with respect to q, for q > 0 and sin q ≠ 0. -/
theorem deriv_of_mode_condition_in_q (q : ℝ) (hq : 0 < q) (hne : sin q ≠ 0) :
    deriv (fun q ↦ q * cos q / sin q - 1 - log (q / sin q)) q = (-(q ^ 2 + (q * cos q / sin q - 1) ^ 2)) / q := by
  have hder : HasDerivAt (fun q ↦ q * cos q / sin q - 1 - log (q / sin q)) _ q :=
    ((((hasDerivAt_id' _).fun_mul (hasDerivAt_id' _).cos).fun_div (hasDerivAt_id' _).sin hne).sub_const 1).fun_sub (((hasDerivAt_id' _).fun_div (hasDerivAt_id' _).sin hne).log (by positivity))
  rw [hder.deriv]
  field_simp
  ring

/-- The expression exp(2p) − (1 + p)², which equals q² for a mode, has the derivative 2(exp(2p) − 1 − p) with respect to p. -/
theorem deriv_of_q_squared_as_function_of_p (p : ℝ) (hp : 0 < p) :
    deriv (fun p ↦ exp (2 * p) - (1 + p) ^ 2) p = 2 * (exp (2 * p) - 1 - p) := by
  have hder : HasDerivAt (fun p ↦ exp (2 * p) - (1 + p) ^ 2) _ p :=
    ((hasDerivAt_id' _).const_mul 2).exp.fun_sub (((hasDerivAt_id' _).const_add 1).fun_pow 2)
  rw [hder.deriv]
  ring

end SmallDisturbancesOfTheUniformField
